import Mathlib

/-!
# Channel conductance and thermal noise factor of a long-channel MOSFET

A long-channel MOSFET is described in the gradual channel approximation, with constant mobility, mobile charge that falls linearly with the channel potential, and electrons at the lattice temperature T. Vs is the gate-source voltage minus the threshold voltage. The drain-source voltage is Vs·(1 − s), so s = 1 at zero drain bias and s → 0 at saturation. g0 is the channel conductance at zero drain bias, and Is is the drain current.

gam is the noise factor from the impedance field method: the one-sided, low-frequency spectral density of the drain current noise at fixed drain voltage, divided by 4·k_B·T·g0. If the channel is instead treated as a string of independent noisy resistors, the noise factor is the ratio of drain current to drain-source voltage, divided by g0, which is (1 + s)/2.
-/

open Real

namespace ChannelConductanceAndThermalNoiseFactor

/-- For nonzero drain-source voltage, the ratio of the drain current to this voltage is g0·(1 + s)/2. -/
theorem drain_current_div_drain_voltage (s g0 Vs Is : ℝ) (hs : 0 < s) (hg0 : 0 < g0) (hVs : 0 < Vs) (hne : Vs * (1 - s) ≠ 0)
    (eIs : Is = g0 * Vs * (1 - s ^ 2) / 2) :
    Is / (Vs * (1 - s)) = g0 * (1 + s) / 2 := by
  subst eIs
  grind

/-- The noise factor from the impedance field method minus that of the resistor string is (1 − s)²/(6·(1 + s)). -/
theorem impedance_field_sub_resistor_string_noise_factor (s gam : ℝ) (hs : 0 < s) (egam : gam = 2 / 3 * (1 + s + s ^ 2) / (1 + s)) :
    gam - (1 + s) / 2 = (1 - s) ^ 2 / (6 * (1 + s)) := by
  subst egam
  field_simp
  ring

end ChannelConductanceAndThermalNoiseFactor
